import Mathlib

/-!
# Potential across a steady liquid junction

Two ideal, dilute solutions of univalent ions meet in a layer of fixed thickness, with fixed compositions at its faces a and b. The layer is electrically neutral and in a steady state, without convection, reactions or net current. Temperature and diffusion coefficients are uniform.

The total cation concentration, equal to that of the anions, is a1 at face a and changes linearly with slope s along the distance u from that face. The electric potential φ, scaled as Fφ/RT and zero at face a, is p · ln((a1 + s·u)/a1). Here p is the scaled potential at face b divided by the logarithm of the concentration ratio, b to a.

Ua and Ub are the sums of diffusion coefficient times concentration over the cations at faces a and b; Va and Vb are those over the anions. xe is exp(F(φ_b − φ_a)/RT).
-/

open Real

namespace PotentialAcrossASteadyLiquidJunction

/-- For a linearly rising concentration and the logarithmic potential profile with positive p, the concentration times the gradient of the scaled potential is p · s at every distance u > 0. -/
theorem concentration_mul_potential_gradient_eq_const (a1 s u p : ℝ) (ha1 : 0 < a1) (hs : 0 < s) (hu : 0 < u) (hp : 0 < p) :
    (a1 + s * u) * deriv (fun u ↦ p * log ((a1 + s * u) / a1)) u = p * s := by
  have hder : HasDerivAt (fun u ↦ p * log ((a1 + s * u) / a1)) _ u :=
    (((((hasDerivAt_id' _).const_mul s).const_add a1).div_const a1).log (by positivity)).const_mul p
  rw [hder.deriv]
  field_simp

/-- The value xe = (Ua + Vb)/(Ub + Va) satisfies the zero-current condition for equal total concentrations at the two faces, xe · Ub − Ua = Vb − xe · Va. -/
theorem zero_current_condition_of_equal_total_concentrations (Ua Ub Va Vb xe : ℝ) (hUa : 0 < Ua) (hUb : 0 < Ub) (hVa : 0 < Va) (hVb : 0 < Vb)
    (exe : xe = (Ua + Vb) / (Ub + Va)) :
    xe * Ub - Ua = Vb - xe * Va := by
  subst exe
  field_simp
  ring

end PotentialAcrossASteadyLiquidJunction
